import Mathlib

/-!
# Flow past a sphere with slip and the size dependence of its diffusion coefficient

A sphere of radius a sits in an incompressible, inertia-free gas of viscosity eta, streaming at distant speed U and slipping by Navier's condition. At distance r from the centre and angle th from the stream direction, the trial flow with positive coefficients A, B is
u_r = U·cos(th)·(1−2Aa/r+2Ba³/r³),
u_θ = −U·sin(th)·(1−Aa/r−Ba³/r³),
with excess pressure δp = −2·eta·UAa·cos(th)/r².
om is the azimuthal vorticity; srr, srt are the normal and shear surface stresses. x, y, xs are values of the slip ratio β = (slip length)/a; As, Bs are A, B at x. With g(β) = (1+3β)/(1+2β) and s(β) = β·g′(β)/g(β), sx = s(x) and ss = s(xs). Ds = T·g(xs)/(6π·et·a) is the diffusion coefficient. T, p, mq, d are the gas temperature, pressure, molecular mass and molecular diameter; et = √(mq·T)/d² is the hard-sphere viscosity. Its prefactor and Boltzmann's constant are set to 1.
-/

open Real

namespace FlowPastASphereWithSlip

/-- Where sin(th) ≠ 0, the trial flow satisfies the continuity equation of an incompressible fluid, in the form (1/r)·∂(r²·u_r)/∂r = −(1/sin(th))·∂(sin(th)·u_θ)/∂th. -/
theorem trial_flow_satisfies_continuity_equation (r th a U A B : ℝ) (hr : 0 < r) (hth : 0 < th) (ha : 0 < a) (hU : 0 < U) (hA : 0 < A)
    (hB : 0 < B) (hne : sin th ≠ 0) :
    deriv (fun r ↦ r ^ 2 * (U * cos th * (1 - 2 * A * a / r + 2 * B * a ^ 3 / r ^ 3))) r / r = (-deriv (fun th ↦ sin th * ((-U) * sin th * (1 - A * a / r - B * a ^ 3 / r ^ 3))) th) / sin th := by
  have hder1 : HasDerivAt (fun r ↦ r ^ 2 * (U * cos th * (1 - 2 * A * a / r + 2 * B * a ^ 3 / r ^ 3))) _ r :=
    ((hasDerivAt_id' _).fun_pow 2).fun_mul (((((hasDerivAt_const _ (2 * A * a)).fun_div (hasDerivAt_id' _) (by positivity)).const_sub 1).fun_add ((hasDerivAt_const _ (2 * B * a ^ 3)).fun_div ((hasDerivAt_id' _).fun_pow 3) (by positivity))).const_mul (U * cos th))
  have hder2 : HasDerivAt (fun th ↦ sin th * ((-U) * sin th * (1 - A * a / r - B * a ^ 3 / r ^ 3))) _ th :=
    (hasDerivAt_id' _).sin.fun_mul (((hasDerivAt_id' _).sin.const_mul (-U)).mul_const (1 - A * a / r - B * a ^ 3 / r ^ 3))
  rw [hder1.deriv, hder2.deriv]
  field_simp
  ring

/-- The azimuthal vorticity om = (∂(r·u_θ)/∂r − ∂u_r/∂th)/r of the trial flow equals −2·U·A·a·sin(th)/r². -/
theorem azimuthal_vorticity_of_trial_flow (r th a U A B om : ℝ) (hr : 0 < r) (hth : 0 < th) (ha : 0 < a) (hU : 0 < U) (hA : 0 < A)
    (hB : 0 < B)
    (eom : om = (deriv (fun r ↦ r * ((-U) * sin th * (1 - A * a / r - B * a ^ 3 / r ^ 3))) r - deriv (fun th ↦ U * cos th * (1 - 2 * A * a / r + 2 * B * a ^ 3 / r ^ 3)) th) / r) :
    om = (-2) * U * A * a * sin th / r ^ 2 := by
  subst eom
  have hder1 : HasDerivAt (fun r ↦ r * ((-U) * sin th * (1 - A * a / r - B * a ^ 3 / r ^ 3))) _ r :=
    (hasDerivAt_id' _).fun_mul (((((hasDerivAt_const _ (A * a)).fun_div (hasDerivAt_id' _) (by positivity)).const_sub 1).fun_sub ((hasDerivAt_const _ (B * a ^ 3)).fun_div ((hasDerivAt_id' _).fun_pow 3) (by positivity))).const_mul ((-U) * sin th))
  have hder2 : HasDerivAt (fun th ↦ U * cos th * (1 - 2 * A * a / r + 2 * B * a ^ 3 / r ^ 3)) _ th :=
    ((hasDerivAt_id' _).cos.const_mul U).mul_const (1 - 2 * A * a / r + 2 * B * a ^ 3 / r ^ 3)
  rw [hder1.deriv, hder2.deriv]
  field_simp
  ring

/-- The normal stress srr = −δp + 2·eta·∂u_r/∂r of the trial flow at r = a equals 6·eta·U·(A − 2B)·cos(th)/a. -/
theorem normal_stress_at_sphere_surface (th a U eta A B srr : ℝ) (hth : 0 < th) (ha : 0 < a) (hU : 0 < U) (heta : 0 < eta)
    (hA : 0 < A) (hB : 0 < B)
    (esrr : srr = (-((-2) * eta * U * A * a * cos th / a ^ 2)) + 2 * eta * deriv (fun r ↦ U * cos th * (1 - 2 * A * a / r + 2 * B * a ^ 3 / r ^ 3)) a) :
    srr = 6 * eta * U * (A - 2 * B) * cos th / a := by
  subst esrr
  have hder : HasDerivAt (fun r ↦ U * cos th * (1 - 2 * A * a / r + 2 * B * a ^ 3 / r ^ 3)) _ a :=
    ((((hasDerivAt_const _ (2 * A * a)).fun_div (hasDerivAt_id' _) (by positivity)).const_sub 1).fun_add ((hasDerivAt_const _ (2 * B * a ^ 3)).fun_div ((hasDerivAt_id' _).fun_pow 3) (by positivity))).const_mul (U * cos th)
  rw [hder.deriv]
  field_simp
  ring

/-- The shear stress srt = eta·(r·∂(u_θ/r)/∂r + (∂u_r/∂th)/r) of the trial flow at r = a equals −6·eta·U·B·sin(th)/a. -/
theorem shear_stress_at_sphere_surface (th a U eta A B srt : ℝ) (hth : 0 < th) (ha : 0 < a) (hU : 0 < U) (heta : 0 < eta)
    (hA : 0 < A) (hB : 0 < B)
    (esrt : srt = eta * (a * deriv (fun r ↦ (-U) * sin th * (1 - A * a / r - B * a ^ 3 / r ^ 3) / r) a + deriv (fun th ↦ U * cos th * (1 - 2 * A * a / a + 2 * B * a ^ 3 / a ^ 3)) th / a)) :
    srt = (-6) * eta * U * B * sin th / a := by
  subst esrt
  have hder1 : HasDerivAt (fun r ↦ (-U) * sin th * (1 - A * a / r - B * a ^ 3 / r ^ 3) / r) _ a :=
    (((((hasDerivAt_const _ (A * a)).fun_div (hasDerivAt_id' _) (by positivity)).const_sub 1).fun_sub ((hasDerivAt_const _ (B * a ^ 3)).fun_div ((hasDerivAt_id' _).fun_pow 3) (by positivity))).const_mul ((-U) * sin th)).fun_div (hasDerivAt_id' _) (by positivity)
  have hder2 : HasDerivAt (fun th ↦ U * cos th * (1 - 2 * A * a / a + 2 * B * a ^ 3 / a ^ 3)) _ th :=
    ((hasDerivAt_id' _).cos.const_mul U).mul_const (1 - 2 * A * a / a + 2 * B * a ^ 3 / a ^ 3)
  rw [hder1.deriv, hder2.deriv]
  field_simp
  ring

/-- For a slip ratio x > 0, the coefficients As = 3(1 + 2x)/(4(1 + 3x)) and Bs = 1/(4(1 + 3x)) satisfy As = 1/2 + Bs, the condition that no gas crosses the surface. -/
theorem slip_coefficients_satisfy_no_penetration (x As Bs : ℝ) (hx : 0 < x) (eAs : As = 3 * (1 + 2 * x) / (4 * (1 + 3 * x)))
    (eBs : Bs = 1 / (4 * (1 + 3 * x))) :
    As = 1 / 2 + Bs := by
  subst eBs eAs
  field_simp
  ring

/-- For positive slip ratios x and y, the slope s(β) = β/((1 + 2β)(1 + 3β)) satisfies 1/s(y) − 1/s(x) = (x − y)(1 − 6xy)/(xy). -/
theorem difference_of_reciprocal_slip_slopes (x y sx : ℝ) (hx : 0 < x) (hy : 0 < y) (esx : sx = x / ((1 + 2 * x) * (1 + 3 * x))) :
    1 / (y / ((1 + 2 * y) * (1 + 3 * y))) - 1 / sx = (x - y) * (1 - 6 * x * y) / (x * y) := by
  subst esx
  field_simp
  ring

/-- Let the slip length equal the mean free path, so that xs = et·√(π·T/(2·mq))/(p·a). At fixed T, p, mq and d, the derivative of ln Ds with respect to ln a, namely a·(dDs/da)/Ds, equals −1 − ss, where ss = xs/((1 + 2·xs)(1 + 3·xs)). -/
theorem diffusion_radius_exponent_eq_neg_one_sub_slope (a T p mq d et xs Ds ss : ℝ) (ha : 0 < a) (hT : 0 < T) (hp : 0 < p) (hmq : 0 < mq)
    (hd : 0 < d) (eet : et = √(mq * T) / d ^ 2)
    (exs : xs = et * √(π * T / (2 * mq)) / (p * a))
    (eDs : Ds = T * ((1 + 3 * xs) / (1 + 2 * xs)) / (6 * π * et * a))
    (ess : ss = xs / ((1 + 2 * xs) * (1 + 3 * xs))) :
    a * deriv (fun a ↦ T * ((1 + 3 * (√(mq * T) / d ^ 2 * √(π * T / (2 * mq)) / (p * a))) / (1 + 2 * (√(mq * T) / d ^ 2 * √(π * T / (2 * mq)) / (p * a)))) / (6 * π * (√(mq * T) / d ^ 2) * a)) a / Ds = (-1) - ss := by
  subst ess eDs exs eet
  have hder : HasDerivAt (fun a ↦ T * ((1 + 3 * (√(mq * T) / d ^ 2 * √(π * T / (2 * mq)) / (p * a))) / (1 + 2 * (√(mq * T) / d ^ 2 * √(π * T / (2 * mq)) / (p * a)))) / (6 * π * (√(mq * T) / d ^ 2) * a)) _ a :=
    ((((((hasDerivAt_const _ (√(mq * T) / d ^ 2 * √(π * T / (2 * mq)))).fun_div ((hasDerivAt_id' _).const_mul p) (by positivity)).const_mul 3).const_add 1).fun_div ((((hasDerivAt_const _ (√(mq * T) / d ^ 2 * √(π * T / (2 * mq)))).fun_div ((hasDerivAt_id' _).const_mul p) (by positivity)).const_mul 2).const_add 1) (by positivity)).const_mul T).fun_div ((hasDerivAt_id' _).const_mul (6 * π * (√(mq * T) / d ^ 2))) (by positivity)
  rw [hder.deriv]
  field_simp
  ring

end FlowPastASphereWithSlip
